import Mathlib

/-!
# Painlevé II as an oscillator: phase derivative and separatrix

Let u solve the Painlevé II equation u″ = xu + 2u³ with u ∼ k·Ai(x) as x → +∞, where Ai is the Airy function. With s = −x, the equation u_ss + su = 2u³ describes an oscillator. For 0 < k < 1 and large s, the Ablowitz–Segur theorem, taken as given, states that u oscillates with amplitude d·s^(−1/4) and phase (2/3)s^(3/2) − (3/4)d² ln s − θ, where d² = −ln(1 − k²)/π and θ is independent of s. In the theorems, D stands for d², log is the natural logarithm, and w is a value of the displacement u.

At frozen s > 0, the oscillator moves in the potential V(w) = (sw² − w⁴)/2, with maxima at w = ±√(s/2). On the separatrix joining them, energy conservation makes the squared velocity u_s² equal to 2[V(√(s/2)) − V(w)].
-/

open Real

namespace PainlevIiAsAnOscillatorPhase

/-- For s > 0 and D > 0, the s-dependent part of the phase, (2/3)s^(3/2) − (3/4)D ln s, has derivative √s − 3D/(4s) with respect to s. -/
theorem derivative_of_ablowitz_segur_phase (s D : ℝ) (hs : 0 < s) (hD : 0 < D) :
    deriv (fun s ↦ 2 / 3 * (√s) ^ 3 - 3 / 4 * D * log s) s = √s - 3 * D / (4 * s) := by
  have hder : HasDerivAt (fun s ↦ 2 / 3 * (√s) ^ 3 - 3 / 4 * D * log s) _ s :=
    ((((hasDerivAt_id' _).sqrt (by positivity)).fun_pow 3).const_mul (2 / 3)).fun_sub (((hasDerivAt_id' _).log (by positivity)).const_mul (3 / 4 * D))
  rw [hder.deriv]
  field_simp
  ring

/-- For s > 0, twice the difference between the potential at the barrier top √(s/2) and the potential at w equals (s/2 − w²)². -/
theorem twice_potential_drop_from_barrier_top_is_perfect_square (s w : ℝ) (hs : 0 < s) :
    s * (√(s / 2)) ^ 2 - (√(s / 2)) ^ 4 - (s * w ^ 2 - w ^ 4) = (s / 2 - w ^ 2) ^ 2 := by
  field_simp
  rw [Real.sq_sqrt (by positivity)]
  ring

end PainlevIiAsAnOscillatorPhase
